import Mathlib

/-!
# Cluster fluence that lowers a surface ripple by the factor e

Clusters strike a gently sloped, isotropic solid at normal incidence, independently and at uniformly random points. Each impact changes the height locally, linearly in the slope p and independently of curvature, with first moment −mm·p. The coefficient mm > 0 is a length to the fourth power. The fluence F counts clusters per unit area of the mean plane.

The mean amplitude of a sinusoidal ripple of wavelength ww and wavenumber k = 2π/ww decays as exp(−ΓF), so it falls by the factor e at F = 1/Γ. At long wavelength, Γ = mm·k² = 4π²·mm/ww². For a Gaussian crater of width (standard deviation) sg, Γ = mm·k²·exp(−k²·sg²/2). These decay laws are taken as given, and the theorems evaluate them at a particular fluence and a particular wavenumber.
-/

open Real

namespace ClusterFluenceThatLowersASurface

/-- At the fluence F = ww²/(4π²·mm), the long-wavelength amplitude ratio exp(−4π²·mm·F/ww²) equals exp(−1). -/
theorem long_wavelength_decay_factor_eq_exp_neg_one (mm ww : ℝ) (hmm : 0 < mm) (hww : 0 < ww) :
    exp ((-4) * π ^ 2 * mm * (ww ^ 2 / (4 * π ^ 2 * mm)) / ww ^ 2) = exp (-1) := by
  field_simp

/-- For a Gaussian crater, the fluence exp(k²·sg²/2)/(mm·k²) that lowers the amplitude by the factor e equals e·sg²/(2·mm) at the wavenumber k = √2/sg. -/
theorem gaussian_crater_e_folding_fluence_at_sqrt_two_over_width (sg mm : ℝ) (hsg : 0 < sg) (hmm : 0 < mm) :
    exp ((√2 / sg) ^ 2 * sg ^ 2 / 2) / (mm * (√2 / sg) ^ 2) = exp 1 * sg ^ 2 / (2 * mm) := by
  field_simp
  rw [Real.sq_sqrt (by positivity)]
  ring

end ClusterFluenceThatLowersASurface
